import Mathlib

/-!
# Exciton kinetic energy and far-infrared line strength

An electron and a hole in isotropic parabolic bands form an exciton. Their masses are m1 (electron) and m2 (hole). Along one Cartesian axis, Pt is the total momentum and pr the momentum conjugate to the separation, electron position minus hole position.

A field F0 cos(wt) along z drives a transition between two internal states. Here w is the angular frequency of the transition, F0 the field amplitude, q the elementary charge, hh the reduced Planck constant ħ, mx the reduced mass of the pair, Nn the number of excitons per volume in the initial state, and z0 the magnitude of the matrix element of the separation's z component, a length. The transition rate is taken from Fermi's golden rule, and the absorbed power per volume equals the real part of the conductivity times F0²/2.
-/

open Real

namespace ExcitonKineticEnergyAndFarInfrared

/-- For one Cartesian component, the kinetic energies of the electron and the hole add up to a center-of-mass term with the total mass and a relative term with the reduced mass. -/
theorem kinetic_energy_splits_into_center_of_mass_and_relative_parts (m1 m2 Pt pr : ℝ) (hm1 : 0 < m1) (hm2 : 0 < m2) :
    (m1 / (m1 + m2) * Pt + pr) ^ 2 / (2 * m1) + (m2 / (m1 + m2) * Pt - pr) ^ 2 / (2 * m2) = Pt ^ 2 / (2 * (m1 + m2)) + pr ^ 2 * (m1 + m2) / (2 * m1 * m2) := by
  field_simp
  ring

/-- The area of an absorption line in the real conductivity over angular frequency, as given by the golden-rule power, equals π Nn q²/(2 mx) times the oscillator strength 2 mx w z0²/hh. -/
theorem golden_rule_line_area_eq_oscillator_strength_form (w hh mx Nn q z0 F0 : ℝ) (hw : 0 < w) (hhh : 0 < hh) (hmx : 0 < mx) (hNn : 0 < Nn)
    (hq : 0 < q) (hz0 : 0 < z0) (hF0 : 0 < F0) :
    2 / F0 ^ 2 * Nn * hh * w * (2 * π / hh) * (q * F0 / 2) ^ 2 * z0 ^ 2 / hh = π * Nn * q ^ 2 / (2 * mx) * (2 * mx * w * z0 ^ 2 / hh) := by
  field_simp

end ExcitonKineticEnergyAndFarInfrared
